# Complex projector matrices that sum to the identity annihilate each other pairwise

To square a matrix that has been split into projectors, A = ∑_i a_i P_i, one usually squares the coefficients and keeps the projectors:

A² = ∑_i a_i² P_i.

This discards every cross term a_i a_j P_i P_j with i ≠ j. For a matrix with non-orthogonal eigenvectors some of the P_i can be oblique, meaning idempotent but not Hermitian, and the cross terms need an argument. It is enough that the projectors are finitely many complex square matrices with

P_i² = P_i for every i, and ∑_i P_i = 1.

Then P_i P_j = 0 whenever i ≠ j. The rule for powers therefore holds for a non-Hermitian effective Hamiltonian in a finite basis, provided that it has been written in this form.

## Counting dimensions by traces

Let the matrices act on column vectors with N complex components. Write R_i for the range of P_i and r_i for the dimension of R_i.

**The trace of a projector is the dimension of its range.** Let P² = P. A vector Pu in the range is left unchanged, since P(Pu) = Pu. Any vector v splits as

v = Pv + (v − Pv),

where the second part is sent to Pv − P²v = 0. A vector w in both the range and the kernel satisfies w = Pw = 0. A basis of the range and a basis of the kernel therefore make up a basis of the whole space. In it P is diagonal, with a 1 for each basis vector of the range and 0 elsewhere. The trace does not depend on the basis, so tr P is the dimension of the range.

**The dimensions add up.** Taking the trace of ∑_i P_i = 1 gives

∑_i r_i = ∑_i tr P_i = tr 1 = N.

**Decompositions are unique.** Consider the linear map that takes a family (x_i), with each x_i in R_i, to the sum ∑_i x_i. It reaches every vector v, because v = ∑_i P_i v. The space of families has dimension ∑_i r_i = N, the same as the target. By rank–nullity the kernel has dimension N − N = 0, so no vector has two different decompositions.

**Two decompositions of one vector.** Fix j and v, and let w = P_j v. Completeness gives w = ∑_k P_k w, a decomposition with entries P_k P_j v. But w already lies in R_j, so the family with w in place j and zero elsewhere is also a decomposition. The two must agree. In place i ≠ j this says

P_i P_j v = 0,

and since v was arbitrary, P_i P_j = 0.

## Partial sums and powers

Now let the P_i be idempotent without assuming completeness, and put S = ∑_i P_i. If S² = S, the complement Q = 1 − S is also idempotent:

Q² = 1 − 2S + S² = 1 − S = Q.

Adjoining Q to the family gives projectors that sum to the identity, so P_i P_j = 0 for i ≠ j. Conversely, if these products vanish, then S² = ∑_i ∑_j P_i P_j = ∑_i P_i² = S.

For powers, return to a complete family. The case k = 0 reads A⁰ = 1 = ∑_i P_i. If A^k = ∑_i a_i^k P_i, then

A^(k+1) = A^k A = ∑_i ∑_j a_i^k a_j P_i P_j = ∑_i a_i^(k+1) P_i,

because only the terms with j = i survive.

## Resolutions of the identity in Lean

The type `ι` labels the projectors and `n` labels the basis states. Both are finite, and either may be empty.

```lean
import Mathlib

open Matrix

namespace ObliqueResolution

variable {ι n : Type*} [Fintype ι] [Fintype n] [DecidableEq n]
```

The structure `IsResolution P` contains the two assumptions and nothing else: each matrix is idempotent, and the sum is the identity matrix. Hermiticity, linear independence and nonzero rank are not required.

```lean
/-- A finite family of projectors, orthogonal or oblique, that sums to the identity. -/
structure IsResolution (P : ι → Matrix n n ℂ) : Prop where
  idem : ∀ i, P i * P i = P i
  complete : ∑ i, P i = 1
```

The range is a subspace of the column vectors `n → ℂ`. `Matrix.toLin'` turns a matrix into the linear map v ↦ Pv.

```lean
/-- The range of a matrix acting on column vectors. -/
abbrev image (P : Matrix n n ℂ) : Submodule ℂ (n → ℂ) :=
  LinearMap.range (Matrix.toLin' P)
```

## Trace, rank and unique components

The first theorem equates a complex number, the trace, with a dimension, which is a natural number regarded as complex. The proof establishes `LinearMap.IsProj`: the map sends every vector into the range and fixes the vectors already there. Mathlib's trace formula for such maps supplies the adapted-basis argument, and the remaining lines pass from the trace of the linear map to that of the matrix.

```lean
/-- The trace of a projector, orthogonal or oblique, is the dimension of its range. -/
theorem trace_eq_finrank_image (P : Matrix n n ℂ) (h : P * P = P) :
    P.trace = (Module.finrank ℂ (image P) : ℂ) := by
  have hp : LinearMap.IsProj (image P) (Matrix.toLin' P) := by
    refine ⟨fun x => ⟨x, rfl⟩, ?_⟩
    rintro _ ⟨x, rfl⟩
    rw [Matrix.toLin'_apply, Matrix.toLin'_apply, Matrix.mulVec_mulVec, h]
  have ht := hp.trace
  rw [LinearMap.trace_eq_matrix_trace ℂ (Pi.basisFun ℂ n),
    LinearMap.toMatrix_eq_toMatrix', LinearMap.toMatrix'_toLin'] at ht
  exact ht
```

Summing these traces gives the dimension count. The calculation takes place in ℂ, and `exact_mod_cast` brings the equality back to natural numbers. That is legitimate because different natural numbers remain different in ℂ.

```lean
/-- In a resolution of the identity the dimensions of the ranges add up to the
dimension of the whole space. -/
theorem IsResolution.sum_finrank {P : ι → Matrix n n ℂ} (h : IsResolution P) :
    ∑ i, Module.finrank ℂ (image (P i)) = Fintype.card n := by
  have key : ((∑ i, Module.finrank ℂ (image (P i)) : ℕ) : ℂ) = (Fintype.card n : ℂ) := by
    calc ((∑ i, Module.finrank ℂ (image (P i)) : ℕ) : ℂ)
        = ∑ i, (P i).trace := by
          rw [Nat.cast_sum]
          exact Finset.sum_congr rfl fun i _ => (trace_eq_finrank_image _ (h.idem i)).symm
      _ = (∑ i, P i).trace := (Matrix.trace_sum _ _).symm
      _ = (Fintype.card n : ℂ) := by rw [h.complete, Matrix.trace_one]
  exact_mod_cast key
```

The expansion v = ∑_i P_i v is completeness applied to a vector.

```lean
/-- Every state vector is the sum of its projected components. -/
theorem IsResolution.sum_components {P : ι → Matrix n n ℂ} (h : IsResolution P)
    (v : n → ℂ) : ∑ i, P i *ᵥ v = v := by
  have e : Matrix.toLin' (∑ i, P i) v = v := by
    rw [h.complete, Matrix.toLin'_one, LinearMap.id_apply]
  rw [map_sum, LinearMap.sum_apply] at e
  exact e
```

The uniqueness theorem again assumes that the projectors sum to the identity. Without that it can fail, for example when one nonzero projector is listed twice. In the statement, `x` and `y` are families with one vector from each range. The map `Φ` is the addition map of the hand derivation, `hdim` is the equality of dimensions, and `hsurj` uses the components P_i v to reach v. The last line turns surjectivity into injectivity.

```lean
/-- A vector can be written in only one way as a sum of vectors taken from the ranges
of the projectors. -/
theorem IsResolution.components_unique {P : ι → Matrix n n ℂ} (h : IsResolution P)
    (x y : ∀ i, image (P i))
    (hxy : ∑ i, (x i : n → ℂ) = ∑ i, (y i : n → ℂ)) : x = y := by
  -- the addition map from the product of the ranges to the whole space
  let Φ : (∀ i, image (P i)) →ₗ[ℂ] (n → ℂ) :=
    { toFun := fun z => ∑ i, (z i : n → ℂ)
      map_add' := fun z w => by
        simp only [Pi.add_apply, Submodule.coe_add, Finset.sum_add_distrib]
      map_smul' := fun c z => by
        simp only [Pi.smul_apply, Submodule.coe_smul, Finset.smul_sum, RingHom.id_apply] }
  have hdim : Module.finrank ℂ (∀ i, image (P i)) = Module.finrank ℂ (n → ℂ) := by
    rw [Module.finrank_pi_fintype, h.sum_finrank, Module.finrank_fintype_fun_eq_card]
  have hsurj : Function.Surjective Φ := fun v =>
    ⟨fun i => ⟨P i *ᵥ v, v, rfl⟩, h.sum_components v⟩
  -- equal dimensions turn surjectivity into injectivity
  exact (LinearMap.injective_iff_surjective_of_finrank_eq_finrank hdim).2 hsurj hxy
```

## The vanishing products

The theorem `IsResolution.mul_eq_zero` says that any two members with different labels have product zero. Since `i` and `j` are arbitrary, both orders of multiplication are covered.

The proof lets the product act on a vector `v`. The family `x` has entries P_k P_j v, while `y` is built with `Pi.single` and has P_j v in place `j` and zero elsewhere. Both sum to P_j v, so `components_unique` makes them equal, and reading off entry `i` finishes the argument.

```lean
/-- Projectors that sum to the identity annihilate each other pairwise, even when they
are not Hermitian. -/
theorem IsResolution.mul_eq_zero {P : ι → Matrix n n ℂ} (h : IsResolution P)
    {i j : ι} (hij : i ≠ j) : P i * P j = 0 := by
  classical
  apply Matrix.toLin'.injective
  refine LinearMap.ext fun v => ?_
  -- two decompositions of the vector `P j *ᵥ v`
  let x : ∀ k, image (P k) := fun k => ⟨P k *ᵥ (P j *ᵥ v), P j *ᵥ v, rfl⟩
  let y : ∀ k, image (P k) := Pi.single j ⟨P j *ᵥ v, v, rfl⟩
  have hy : ∑ k, (y k : n → ℂ) = P j *ᵥ v := by
    rw [Finset.sum_eq_single j]
    · simp only [y, Pi.single_eq_same]
    · intro k _ hk
      simp only [y, Pi.single_eq_of_ne hk, Submodule.coe_zero]
    · intro hj
      exact absurd (Finset.mem_univ j) hj
  have hxy : x = y := h.components_unique x y ((h.sum_components (P j *ᵥ v)).trans hy.symm)
  have hyi : y i = 0 := Pi.single_eq_of_ne hij _
  have hi : (x i : n → ℂ) = 0 := by rw [hxy, hyi, Submodule.coe_zero]
  rw [map_zero, LinearMap.zero_apply, Matrix.toLin'_apply, ← Matrix.mulVec_mulVec]
  exact hi
```

## Sums of projectors and powers of operators

The next theorem assumes only that each matrix is idempotent. It states that the sum is a projector if and only if all products with different labels vanish. In the forward direction `Option ι` provides one extra label, which carries the complement 1 − S. The reverse direction expands the double sum and keeps its diagonal.

```lean
/-- A finite sum of projectors, orthogonal or oblique, is itself a projector exactly when members of
the family with different labels annihilate each other. -/
theorem sum_idempotent_iff (P : ι → Matrix n n ℂ) (hP : ∀ i, P i * P i = P i) :
    (∑ i, P i) * (∑ i, P i) = ∑ i, P i ↔ ∀ i j, i ≠ j → P i * P j = 0 := by
  constructor
  · intro hs i j hij
    -- adjoin the complementary projector to obtain a resolution of the identity
    let Q : Option ι → Matrix n n ℂ := fun o => o.elim (1 - ∑ i, P i) P
    have hQ : IsResolution Q := by
      refine ⟨?_, ?_⟩
      · rintro (_ | k)
        · change (1 - ∑ i, P i) * (1 - ∑ i, P i) = 1 - ∑ i, P i
          rw [mul_sub, mul_one, sub_mul, one_mul, hs, sub_self, sub_zero]
        · exact hP k
      · rw [Fintype.sum_option]
        exact sub_add_cancel _ _
    exact hQ.mul_eq_zero (i := some i) (j := some j) fun e => hij (Option.some.inj e)
  · intro h
    rw [Finset.sum_mul]
    refine Finset.sum_congr rfl fun i _ => ?_
    rw [Finset.mul_sum, Finset.sum_eq_single i]
    · exact hP i
    · intro j _ hj
      exact h i j hj.symm
    · intro hi
      exact absurd (Finset.mem_univ i) hi
```

The power rule holds for all complex coefficients `a i`, which may coincide or vanish, and for every natural exponent. With exponent zero, a vanishing coefficient contributes 0⁰ = 1, as completeness requires. The decomposition itself is a hypothesis. A matrix that cannot be diagonalised has no such form, so the rule does not apply to it. The induction follows the calculation above, with `h.mul_eq_zero` removing the cross terms.

```lean
/-- The powers of an operator `∑ a i • P i` built on a resolution of the identity are
obtained by raising the complex coefficients to that power. -/
theorem IsResolution.spectral_pow {P : ι → Matrix n n ℂ} (h : IsResolution P)
    (a : ι → ℂ) (k : ℕ) : (∑ i, a i • P i) ^ k = ∑ i, a i ^ k • P i := by
  induction k with
  | zero => simp only [pow_zero, one_smul, h.complete]
  | succ k ih =>
    rw [pow_succ, ih, Finset.sum_mul]
    refine Finset.sum_congr rfl fun i _ => ?_
    -- only the diagonal term survives
    rw [Finset.mul_sum, Finset.sum_eq_single i]
    · rw [smul_mul_smul_comm, h.idem, pow_succ]
    · intro j _ hj
      rw [smul_mul_smul_comm, h.mul_eq_zero hj.symm, smul_zero]
    · intro hi
      exact absurd (Finset.mem_univ i) hi
```

## A non-Hermitian pair on two levels

For a complex number t, take the matrices with rows

P_0 = [1, t; 0, 0], P_1 = [0, −t; 0, 1].

```lean
/-- Two projectors on a two-level system, with complex skewness `t`. -/
def obliquePair (t : ℂ) : Fin 2 → Matrix (Fin 2) (Fin 2) ℂ :=
  ![!![1, t; 0, 0], !![0, -t; 0, 1]]
```

Their sum is the identity and each is idempotent. The upper-right entries are t and −t while the lower-left entries are 0, so for t ≠ 0 neither matrix is Hermitian. Here `IsHermitian` means equality with the conjugate transpose, the usual notion in an orthonormal basis. The proof checks the matrix entries one by one, and for Hermiticity compares the two off-diagonal ones.

```lean
/-- The pair with skewness `t` resolves the identity, and for nonzero `t` neither member
is Hermitian. -/
theorem obliquePair_witness (t : ℂ) :
    IsResolution (obliquePair t) ∧ (t ≠ 0 → ∀ k, ¬ (obliquePair t k).IsHermitian) := by
  refine ⟨⟨?_, ?_⟩, ?_⟩
  · intro k
    fin_cases k <;> ext i j <;> fin_cases i <;> fin_cases j <;>
      simp [obliquePair, Matrix.mul_apply, Fin.sum_univ_succ]
  · ext i j
    fin_cases i <;> fin_cases j <;> simp [obliquePair, Fin.sum_univ_succ]
  · intro ht k hk
    have e := hk.apply 1 0
    fin_cases k <;> simp [obliquePair, ht] at e
```

## Where the choice of complex numbers matters

Over the field with two elements, 1 + 1 + 1 = 1. Three copies of the 2×2 identity matrix therefore sum to the identity, yet the product of any two of them is again the identity. The step that breaks is the dimension count: traces now determine dimensions only modulo 2, and 2 + 2 + 2 agrees with 2 in that sense. The statement is finite, so `decide` settles it by computation.

```lean
/-- Over the field with two elements, three copies of the identity matrix sum to the
identity although their products do not vanish. -/
theorem fails_over_two_elements :
    (∑ _i : Fin 3, (1 : Matrix (Fin 2) (Fin 2) (ZMod 2))) = 1 ∧
      (1 : Matrix (Fin 2) (Fin 2) (ZMod 2)) * 1 ≠ 0 := by
  decide

end ObliqueResolution
```

```lean
#print axioms ObliqueResolution.sum_idempotent_iff
#print axioms ObliqueResolution.IsResolution.spectral_pow
#print axioms ObliqueResolution.fails_over_two_elements
```

```
'ObliqueResolution.sum_idempotent_iff' depends on axioms: [propext, Classical.choice, Quot.sound]
'ObliqueResolution.IsResolution.spectral_pow' depends on axioms: [propext, Classical.choice, Quot.sound]
'ObliqueResolution.fails_over_two_elements' depends on axioms: [propext, Classical.choice, Quot.sound]
```

All of this concerns exact identities between finite matrices. It gives no bound on the cross terms when idempotency or completeness holds only to rounding error, and it does not treat operators on infinite-dimensional spaces.
